import Mathlib

/-!
# Force balance for the residual stress in a free-edged circular wafer

A circular wafer of radius b carries axisymmetric plane residual stress, with a free edge and no body force. Let r be the distance from the centre, σ_r and σ_θ the radial and hoop stresses, and Q = σ_θ − σ_r the difference measured by photoelasticity. Radial force balance, d(rσ_r)/dr = σ_θ, together with σ_r(b) = 0 gives σ_r(r) = −∫ᵣᵇ Q(s)/s ds.

For Q = kr² with constant k, the stresses in Cartesian coordinates x, y about the centre are σ_xx = k(x² + y² − b²)/2 + ky² and σ_xy = −kxy.

For an edge ring a ≤ r ≤ b in which Q changes linearly from 0 at r = a to Q_R at r = b, the stresses are σ_r = −(b − r − a log(b/r))·Q_R/(b − a) and σ_θ = (2r − a − b + a log(b/r))·Q_R/(b − a), with log the natural logarithm.
-/

open Real

namespace ForceBalanceForTheResidualStress

/-- For the stress difference Q = kr², the Cartesian stresses satisfy force balance in the x direction, ∂σ_xx/∂x + ∂σ_xy/∂y = 0, for positive x, y, b and k. -/
theorem quadratic_stress_difference_satisfies_x_force_balance (x y b k : ℝ) (hx : 0 < x) (hy : 0 < y) (hb : 0 < b) (hk : 0 < k) :
    deriv (fun x ↦ k * (x ^ 2 + y ^ 2 - b ^ 2) / 2 + k * y ^ 2) x + deriv (fun y ↦ (-k) * x * y) y = 0 := by
  have hder1 : HasDerivAt (fun x ↦ k * (x ^ 2 + y ^ 2 - b ^ 2) / 2 + k * y ^ 2) _ x :=
    ((((((hasDerivAt_id' _).fun_pow 2).add_const (y ^ 2)).sub_const (b ^ 2)).const_mul k).div_const 2).add_const (k * y ^ 2)
  have hder2 : HasDerivAt (fun y ↦ (-k) * x * y) _ y :=
    (hasDerivAt_id' _).const_mul ((-k) * x)
  rw [hder1.deriv, hder2.deriv]
  ring

/-- For positive r, a and b, the stress expressions of the linear edge ring satisfy radial force balance, d(rσ_r)/dr = σ_θ, with the common factor Q_R/(b − a) left out on both sides. -/
theorem linear_ring_stresses_satisfy_radial_force_balance (r a b : ℝ) (hr : 0 < r) (ha : 0 < a) (hb : 0 < b) :
    deriv (fun r ↦ (-r) * (b - r - a * log (b / r))) r = 2 * r - a - b + a * log (b / r) := by
  have hder : HasDerivAt (fun r ↦ (-r) * (b - r - a * log (b / r))) _ r :=
    (hasDerivAt_id' _).fun_neg.fun_mul (((hasDerivAt_id' _).const_sub b).fun_sub ((((hasDerivAt_const _ b).fun_div (hasDerivAt_id' _) (by positivity)).log (by positivity)).const_mul a))
  rw [hder.deriv]
  field_simp
  ring

end ForceBalanceForTheResidualStress
